import Mathlib

/-!
# Liquidus of InP in a regular-solution In–P melt

Solid InP, a line compound, is in equilibrium with an In–P melt at fixed pressure. The melt is a regular solution, and the fusion entropy is independent of temperature.

x is the mole fraction of phosphorus in the melt, T the temperature, tm the melting temperature of InP, s its fusion entropy per mole of In–P pairs, and r the gas constant. The interaction parameter W is the coefficient of x(1 − x) in the melt's Gibbs energy per mole of atoms. It is the constant w or, where b appears, w − b·T.

With D = s − r·ln(4x(1 − x)), the liquidus equation is s·tm + 2W(x − 1/2)² = T·D. Tlin is the liquidus temperature for W = w − b·T. In the dilute limit, the saturated melt has the phosphorus mole fraction x₀ = exp(−(s(tm − T) + w/2)/(rT))/4.
-/

open Real

namespace LiquidusOfInpInARegular

/-- At fixed composition, melting temperature and fusion entropy, the derivative of the liquidus temperature with respect to the constant interaction parameter w is 2(x − 1/2)²/D. -/
theorem deriv_liquidus_temperature_wrt_interaction (x w s tm r D : ℝ) (hx : 0 < x) (hw : 0 < w) (hs : 0 < s) (htm : 0 < tm) (hr : 0 < r)
    (hne : s - r * log (4 * x * (1 - x)) ≠ 0) (hne1 : D ≠ 0)
    (eD : D = s - r * log (4 * x * (1 - x))) :
    deriv (fun w ↦ (s * tm + 2 * w * (x - 1 / 2) ^ 2) / (s - r * log (4 * x * (1 - x)))) w = 2 * (x - 1 / 2) ^ 2 / D := by
  subst eD
  have hder : HasDerivAt (fun w ↦ (s * tm + 2 * w * (x - 1 / 2) ^ 2) / (s - r * log (4 * x * (1 - x)))) _ w :=
    ((((hasDerivAt_id' _).const_mul 2).mul_const ((x - 1 / 2) ^ 2)).const_add (s * tm)).div_const (s - r * log (4 * x * (1 - x)))
  rw [hder.deriv]
  ring

/-- For an interaction parameter that varies linearly with temperature, w − b·T, the explicit temperature Tlin satisfies the liquidus equation. -/
theorem liquidus_equation_of_linear_interaction (x w s tm r b D Tlin : ℝ) (hx : 0 < x) (hw : 0 < w) (hs : 0 < s) (htm : 0 < tm)
    (hr : 0 < r) (hb : 0 < b) (hne : D + 2 * b * (x - 1 / 2) ^ 2 ≠ 0)
    (eD : D = s - r * log (4 * x * (1 - x)))
    (eTlin : Tlin = (s * tm + 2 * w * (x - 1 / 2) ^ 2) / (D + 2 * b * (x - 1 / 2) ^ 2)) :
    s * tm + 2 * (w - b * Tlin) * (x - 1 / 2) ^ 2 = Tlin * D := by
  subst eTlin eD
  grind

/-- The enthalpy of solution obtained from the dilute limit, rT² · d(ln x₀)/dT, equals the heat of fusion s·tm plus half the interaction parameter. -/
theorem dilute_solution_enthalpy_eq_fusion_add_half_interaction (T w s tm r : ℝ) (hT : 0 < T) (hw : 0 < w) (hs : 0 < s) (htm : 0 < tm) (hr : 0 < r) :
    r * T ^ 2 * deriv (fun T ↦ log (exp ((-(s * (tm - T) + w / 2)) / (r * T)) / 4)) T = s * tm + w / 2 := by
  have hder : HasDerivAt (fun T ↦ log (exp ((-(s * (tm - T) + w / 2)) / (r * T)) / 4)) _ T :=
    ((((((hasDerivAt_id' _).const_sub tm).const_mul s).add_const (w / 2)).fun_neg.fun_div ((hasDerivAt_id' _).const_mul r) (by positivity)).exp.div_const 4).log (by positivity)
  rw [hder.deriv]
  field_simp
  ring

end LiquidusOfInpInARegular
